import Mathlib

/-!
# Output conductance in an inverter with diode-connected load

An inverter has two saturated n-channel transistors with threshold voltage TT: a driver with grounded source, and a load with gate and drain at the supply voltage UU. Each carries the current ½β(VGS − TT)²(1 + λVDS), with λ = lD, β = βD for the driver and λ = lL, β = βL for the load. Statically, the currents are equal.

At a fixed input, v is the output voltage for lD = lL = 0. To first order in lD and lL, the output shifts by δ = ½(UU − TT − v)[lL(UU − v) − lD·v], and the gain is −√(βD/βL)(1 + ε). These expansions are taken as given.

With the driver off, the load charges a constant output capacitance C. Here t is time, bb = βL/C, and ya is the initial value of the load's overdrive y = UU − TT − (output voltage).
-/

open Real

namespace OutputConductanceInAnInverterWith

/-- The derivative of the first-order output shift δ with respect to the unshifted output v is ½[lD(v − y₀) − lL(2y₀ + TT)], with y₀ = UU − TT − v. This is the expression for the relative gain correction ε at v. -/
theorem output_shift_deriv_eq_gain_correction (v TT UU lD lL : ℝ) (hv : 0 < v) (hTT : 0 < TT) (hUU : 0 < UU) (hlD : 0 < lD)
    (hlL : 0 < lL) :
    deriv (fun v ↦ (UU - TT - v) / 2 * (lL * (UU - v) - lD * v)) v = (lD * (v - (UU - TT - v)) - lL * (2 * (UU - TT - v) + TT)) / 2 := by
  have hder : HasDerivAt (fun v ↦ (UU - TT - v) / 2 * (lL * (UU - v) - lD * v)) _ v :=
    (((hasDerivAt_id' _).const_sub (UU - TT)).div_const 2).fun_mul ((((hasDerivAt_id' _).const_sub UU).const_mul lL).fun_sub ((hasDerivAt_id' _).const_mul lD))
  rw [hder.deriv]
  ring

/-- When both transistors share the coefficient λ = lL, the first-order output shift δ at v = (3·UU − 2·TT)/4 equals −lL(UU − 2·TT)²/16. -/
theorem output_shift_at_three_quarters_supply_minus_half_threshold (TT UU lL : ℝ) (hTT : 0 < TT) (hUU : 0 < UU) (hlL : 0 < lL) :
    (UU - TT - (3 * UU - 2 * TT) / 4) / 2 * (lL * (UU - (3 * UU - 2 * TT) / 4) - lL * ((3 * UU - 2 * TT) / 4)) = (-lL) * (UU - 2 * TT) ^ 2 / 16 := by
  ring

/-- For t > 0, the function y(t) = ya/(1 + bb·ya·t/2) satisfies dy/dt = −(bb/2)y², the charging equation for the load's overdrive with the driver off and no output conductance. -/
theorem overdrive_bound_solves_square_law_charging_equation (ya bb t : ℝ) (hya : 0 < ya) (hbb : 0 < bb) (ht : 0 < t) :
    deriv (fun t ↦ ya / (1 + bb * ya * t / 2)) t = (-bb) / 2 * (ya / (1 + bb * ya * t / 2)) ^ 2 := by
  have hder : HasDerivAt (fun t ↦ ya / (1 + bb * ya * t / 2)) _ t :=
    (hasDerivAt_const _ ya).fun_div ((((hasDerivAt_id' _).const_mul (bb * ya)).div_const 2).const_add 1) (by positivity)
  rw [hder.deriv]
  field_simp
  ring

end OutputConductanceInAnInverterWith
